import Mathlib

/-!
# Core-level line in the one-pole GW model

In a GW model of one occupied core orbital, mixing with other orbitals is neglected and the screened interaction has a single excitation energy p > 0 and coupling energy k > 0, both fixed. The static energy a of the orbital contains the kinetic energy, nuclear attraction, Hartree potential and bare exchange. The Green's function inside the self-energy has its pole at the starting level b. The correlation self-energy at energy ω is then k²/(ω − b + p), and the spectral lines solve ω = a + k²/(ω − b + p).

Here x = ω − b + p is the energy measured from the self-energy pole at b − p, and y = ω − b is the energy measured from the starting level. The static energy lies at d = a − b + p relative to that pole, and xp is the value of x at the upper line.
-/

open Real

namespace CoreLevelLineInTheOne

/-- The weight of the upper line, 1 / (1 − slope of the self-energy at that line), equals (1 + d/√(d² + 4k²))/2. -/
theorem upper_line_weight_eq (k d xp : ℝ) (hk : 0 < k) (hne : 1 - deriv (fun x ↦ k ^ 2 / x) xp ≠ 0) (hne1 : xp ≠ 0)
    (hne2 : √(d ^ 2 + 4 * k ^ 2) ≠ 0) (exp : xp = (d + √(d ^ 2 + 4 * k ^ 2)) / 2) :
    1 / (1 - deriv (fun x ↦ k ^ 2 / x) xp) = (1 + d / √(d ^ 2 + 4 * k ^ 2)) / 2 := by
  subst exp
  have hder : HasDerivAt (fun x ↦ k ^ 2 / x) _ ((d + √(d ^ 2 + 4 * k ^ 2)) / 2) :=
    (hasDerivAt_const _ (k ^ 2)).fun_div (hasDerivAt_id' _) (by positivity)
  rw [hder.deriv]
  grind

/-- At a fixed starting level b, the derivative of the upper line's energy with respect to the static energy a is (1 + d/√(d² + 4k²))/2, where d = a − b + p. -/
theorem deriv_upper_line_wrt_static_energy (k p a b : ℝ) (hk : 0 < k) (hp : 0 < p) (hne : √((a - b + p) ^ 2 + 4 * k ^ 2) ≠ 0) :
    deriv (fun a ↦ b - p + (a - b + p + √((a - b + p) ^ 2 + 4 * k ^ 2)) / 2) a = (1 + (a - b + p) / √((a - b + p) ^ 2 + 4 * k ^ 2)) / 2 := by
  have hder : HasDerivAt (fun a ↦ b - p + (a - b + p + √((a - b + p) ^ 2 + 4 * k ^ 2)) / 2) _ a :=
    (((((hasDerivAt_id' _).sub_const b).add_const p).fun_add ((((((hasDerivAt_id' _).sub_const b).add_const p).fun_pow 2).add_const (4 * k ^ 2)).sqrt (by positivity))).div_const 2).const_add (b - p)
  rw [hder.deriv]
  ring

/-- At a fixed static energy a, the derivative of the upper line's energy with respect to the starting level b is (1 − d/√(d² + 4k²))/2, where d = a − b + p. -/
theorem deriv_upper_line_wrt_starting_level (k p a b : ℝ) (hk : 0 < k) (hp : 0 < p) (hne : √((a - b + p) ^ 2 + 4 * k ^ 2) ≠ 0) :
    deriv (fun b ↦ b - p + (a - b + p + √((a - b + p) ^ 2 + 4 * k ^ 2)) / 2) b = (1 - (a - b + p) / √((a - b + p) ^ 2 + 4 * k ^ 2)) / 2 := by
  have hder : HasDerivAt (fun b ↦ b - p + (a - b + p + √((a - b + p) ^ 2 + 4 * k ^ 2)) / 2) _ b :=
    ((hasDerivAt_id' _).sub_const p).fun_add (((((hasDerivAt_id' _).const_sub a).add_const p).fun_add ((((((hasDerivAt_id' _).const_sub a).add_const p).fun_pow 2).add_const (4 * k ^ 2)).sqrt (by positivity))).div_const 2)
  rw [hder.deriv]
  ring

/-- The derivative of the correlation self-energy with respect to energy, taken at the starting level (y = 0), is −k²/p². -/
theorem self_energy_slope_at_starting_level (k p : ℝ) (hk : 0 < k) (hp : 0 < p) (hne : 0 + p ≠ 0) :
    deriv (fun y ↦ k ^ 2 / (y + p)) 0 = (-k ^ 2) / p ^ 2 := by
  have hder : HasDerivAt (fun y ↦ k ^ 2 / (y + p)) _ 0 :=
    (hasDerivAt_const _ (k ^ 2)).fun_div ((hasDerivAt_id' _).add_const p) (by positivity)
  rw [hder.deriv]
  ring

end CoreLevelLineInTheOne
